import Mathlib

/-!
# Elastic confinement of a transforming HfO₂ grain

A spherical HfO₂ grain of radius a is bonded inside a concentric matrix shell of outer radius b, whose outer surface is traction-free. The tetragonal grain fits without stress; on becoming monoclinic, it would expand by the volume fraction theta if free. Grain and matrix share the same isotropic linear elasticity, with bulk modulus Kb, shear modulus Gs, Young's modulus Y, Poisson ratio nu and first Lamé parameter lam. Tensile stress is positive.

In the matrix, u = c1·r + c2/r² is the radial displacement at distance r from the centre, dil the dilatation, and srr and stt the radial and tangential stresses. A is the value of c1 and bet that of c2/a³ fixed by the boundary conditions; f = a³/b³. In the grain, the displacement is Cg·r. A thick matrix means f → 0.
-/

open Real

namespace ElasticConfinementOfATransformingHfo

/-- For the radial displacement c1·r + c2/r², the radial stress in the matrix is 3·Kb·c1 − 4·Gs·c2/r³. -/
theorem radial_stress_in_matrix (r Kb Gs c1 c2 u dil lam srr : ℝ) (hr : 0 < r) (hKb : 0 < Kb) (hGs : 0 < Gs)
    (hc1 : 0 < c1) (hc2 : 0 < c2) (eu : u = c1 * r + c2 / r ^ 2)
    (edil : dil = deriv (fun r ↦ c1 * r + c2 / r ^ 2) r + 2 * u / r)
    (elam : lam = Kb - 2 * Gs / 3)
    (esrr : srr = lam * dil + 2 * Gs * deriv (fun r ↦ c1 * r + c2 / r ^ 2) r) :
    srr = 3 * Kb * c1 - 4 * Gs * c2 / r ^ 3 := by
  subst esrr elam edil eu
  have hder : HasDerivAt (fun r ↦ c1 * r + c2 / r ^ 2) _ r :=
    ((hasDerivAt_id' _).const_mul c1).fun_add ((hasDerivAt_const _ c2).fun_div ((hasDerivAt_id' _).fun_pow 2) (by positivity))
  rw [hder.deriv]
  field_simp
  ring

/-- Half the sum of stress times strain over the radial and the two tangential directions equals 9·Kb·c1²/2 + 6·Gs·c2²/r⁶. This is the elastic energy per volume at distance r in the matrix. -/
theorem elastic_energy_density_in_matrix (r Kb Gs c1 c2 u dil lam srr stt : ℝ) (hr : 0 < r) (hKb : 0 < Kb) (hGs : 0 < Gs)
    (hc1 : 0 < c1) (hc2 : 0 < c2) (eu : u = c1 * r + c2 / r ^ 2)
    (edil : dil = deriv (fun r ↦ c1 * r + c2 / r ^ 2) r + 2 * u / r)
    (elam : lam = Kb - 2 * Gs / 3)
    (esrr : srr = lam * dil + 2 * Gs * deriv (fun r ↦ c1 * r + c2 / r ^ 2) r)
    (estt : stt = lam * dil + 2 * Gs * u / r) :
    (srr * deriv (fun r ↦ c1 * r + c2 / r ^ 2) r + 2 * stt * u / r) / 2 = 9 * Kb * c1 ^ 2 / 2 + 6 * Gs * c2 ^ 2 / r ^ 6 := by
  subst estt esrr elam edil eu
  have hder : HasDerivAt (fun r ↦ c1 * r + c2 / r ^ 2) _ r :=
    ((hasDerivAt_id' _).const_mul c1).fun_add ((hasDerivAt_const _ c2).fun_div ((hasDerivAt_id' _).fun_pow 2) (by positivity))
  rw [hder.deriv]
  field_simp
  ring

/-- With the given values of bet, A and Cg, the pressure in the monoclinic grain, Kb·theta − 3·Kb·Cg, equals 4·Gs·bet·(1 − f). -/
theorem grain_pressure_in_finite_matrix (a b Kb Gs theta bet f A Cg : ℝ) (ha : 0 < a) (hb : 0 < b) (hKb : 0 < Kb) (hGs : 0 < Gs)
    (htheta : 0 < theta) (ebet : bet = Kb * theta / (3 * Kb + 4 * Gs))
    (ef : f = a ^ 3 / b ^ 3) (eA : A = 4 * Gs * f * bet / (3 * Kb)) (eCg : Cg = A + bet) :
    Kb * theta - 3 * Kb * Cg = 4 * Gs * bet * (1 - f) := by
  subst eCg eA ef ebet
  field_simp
  ring

/-- The grain pressure in a thick matrix, 4·Gs·bet, equals 2·Y·theta/(9(1 − nu)) when the bulk and shear moduli are expressed through Young's modulus and the Poisson ratio. -/
theorem thick_matrix_pressure_from_young_and_poisson (theta Y nu : ℝ) (htheta : 0 < theta) (hY : 0 < Y) (hnu : 0 < nu)
    (hne : 3 * (Y / (3 * (1 - 2 * nu))) + 4 * (Y / (2 * (1 + nu))) ≠ 0)
    (hne1 : 3 * (1 - 2 * nu) ≠ 0) (hne2 : 9 * (1 - nu) ≠ 0) :
    4 * (Y / (2 * (1 + nu))) * (Y / (3 * (1 - 2 * nu)) * theta / (3 * (Y / (3 * (1 - 2 * nu))) + 4 * (Y / (2 * (1 + nu))))) = 2 * Y * theta / (9 * (1 - nu)) := by
  grind

/-- The grain's share of the elastic energy in a thick matrix, 4·Gs/(3·Kb + 4·Gs), equals 2(1 − 2·nu)/(3(1 − nu)) when the moduli are expressed through Young's modulus and the Poisson ratio. -/
theorem grain_energy_share_from_poisson_ratio (Y nu : ℝ) (hY : 0 < Y) (hnu : 0 < nu)
    (hne : 3 * (Y / (3 * (1 - 2 * nu))) + 4 * (Y / (2 * (1 + nu))) ≠ 0)
    (hne1 : 3 * (1 - 2 * nu) ≠ 0) (hne2 : 3 * (1 - nu) ≠ 0) :
    4 * (Y / (2 * (1 + nu))) / (3 * (Y / (3 * (1 - 2 * nu))) + 4 * (Y / (2 * (1 + nu)))) = 2 * (1 - 2 * nu) / (3 * (1 - nu)) := by
  grind

end ElasticConfinementOfATransformingHfo
